import Mathlib

/-!
# Pulse plating of tin: Wagner number and ohmic thickness ratio

Tin is plated on a panel of width Ls from a bath of conductivity ks. Rectangular pulses flow for a fraction gs of each period, so the mean current density jms requires the pulse value jms/gs. The overpotential at current density js follows Tafel kinetics, bs·ln(js/j0s), with uniform slope bs (per factor e) and exchange current density j0s. Current densities refer to plated area; cathodic counts positive. Assumed are equipotential metal, an unpolarised anode, full current efficiency, and no depletion, double-layer charging or current in the pauses. The Wagner number is ks/Ls times the derivative of overpotential with respect to js.

Two zones of equal plated area have open fractions t1 and t2. With current imbalance δ, they carry (1 + δ) and (1 − δ) times the pulse value, giving the thickness ratio (1 + δ)/(1 − δ). Purely ohmic current division gives δ₀ = (t2 − t1)/(t1 + t2).
-/

open Real

namespace PulsePlatingOfTinWagnerNumber

/-- For Tafel kinetics with all parameters positive, the Wagner number at the pulse current density jms/gs equals gs·ks·bs/(jms·Ls). This is the duty cycle gs times the direct-current value at the same mean current density. -/
theorem pulse_wagner_number_eq_duty_cycle_mul_dc_value (jms j0s bs ks Ls gs : ℝ) (hjms : 0 < jms) (hj0s : 0 < j0s) (hbs : 0 < bs) (hks : 0 < ks)
    (hLs : 0 < Ls) (hgs : 0 < gs) :
    ks / Ls * deriv (fun js ↦ bs * log (js / j0s)) (jms / gs) = gs * ks * bs / (jms * Ls) := by
  have hder : HasDerivAt (fun js ↦ bs * log (js / j0s)) _ (jms / gs) :=
    (((hasDerivAt_id' _).div_const j0s).log (by positivity)).const_mul bs
  rw [hder.deriv]
  field_simp

/-- For positive open fractions and the ohmic imbalance δ₀ = (t2 − t1)/(t1 + t2), with δ₀ ≠ 1, the thickness ratio (1 + δ₀)/(1 − δ₀) of zone 1 to zone 2 equals t2/t1. -/
theorem ohmic_thickness_ratio_eq_inverse_open_fraction_ratio (t1 t2 : ℝ) (ht1 : 0 < t1) (ht2 : 0 < t2) (hne : 1 - (t2 - t1) / (t1 + t2) ≠ 0) :
    (1 + (t2 - t1) / (t1 + t2)) / (1 - (t2 - t1) / (t1 + t2)) = t2 / t1 := by
  grind

end PulsePlatingOfTinWagnerNumber
